import Mathlib

/-!
# Potential and Field in a Fully Depleted Triangular Wire

A long, fully depleted semiconductor wire has an equilateral triangular cross-section of height H. Ionised donors of uniform density N give the charge density qN, the permittivity is ε, and k = qN/ε. All three sides are at zero potential, and nothing varies along the wire. In the cross-section, y is the distance from one side, the base, and x is the position parallel to it, measured from its midpoint. The distances from a point to the three sides are d1 = y, d2 = (H − y − √3 x)/2 and d3 = (H − y + √3 x)/2. The potential is V = k d1 d2 d3 / H, written out in x and y in the theorems. The outward field at the base, and on lines parallel to it, is the derivative of V with respect to y. A concentric inner triangle with parallel sides has inradius r.
-/

open Real

namespace PotentialAndFieldInAFully

/-- The distances from a point to the three sides add up to the height of the triangle. -/
theorem sum_of_distances_to_sides_eq_height (x y H d1 d2 d3 : ℝ) (hy : 0 < y) (hH : 0 < H) (ed1 : d1 = y)
    (ed2 : d2 = (H - y - √3 * x) / 2) (ed3 : d3 = (H - y + √3 * x) / 2) :
    d1 + d2 + d3 = H := by
  subst ed3 ed2 ed1
  ring

/-- The potential vanishes on the side x = (H − y)/√3. -/
theorem potential_zero_on_right_side (y H k : ℝ) (hy : 0 < y) (hH : 0 < H) (hk : 0 < k) :
    k * y * ((H - y - √3 * ((H - y) / √3)) / 2) * ((H - y + √3 * ((H - y) / √3)) / 2) / H = 0 := by
  field_simp
  ring

/-- The potential vanishes on the side x = −(H − y)/√3. -/
theorem potential_zero_on_left_side (y H k : ℝ) (hy : 0 < y) (hH : 0 < H) (hk : 0 < k) :
    k * y * ((H - y - √3 * ((-(H - y)) / √3)) / 2) * ((H - y + √3 * ((-(H - y)) / √3)) / 2) / H = 0 := by
  field_simp
  ring

/-- At the centre of the triangle, where x = 0 and y = H/3, the potential is k H²/27. -/
theorem potential_at_centre (H k : ℝ) (hH : 0 < H) (hk : 0 < k) :
    k * (H / 3) * ((H - H / 3 - √3 * 0) / 2) * ((H - H / 3 + √3 * 0) / 2) / H = k * H ^ 2 / 27 := by
  field_simp
  ring

/-- The outward surface field at position x on the base is k (H² − 3x²)/(4H). -/
theorem surface_field_along_base (x H k : ℝ) (hH : 0 < H) (hk : 0 < k) :
    deriv (fun y ↦ k * y * ((H - y - √3 * x) / 2) * ((H - y + √3 * x) / 2) / H) 0 = k * (H ^ 2 - 3 * x ^ 2) / (4 * H) := by
  have hder : HasDerivAt (fun y ↦ k * y * ((H - y - √3 * x) / 2) * ((H - y + √3 * x) / 2) / H) _ 0 :=
    ((((hasDerivAt_id' _).const_mul k).fun_mul ((((hasDerivAt_id' _).const_sub H).sub_const (√3 * x)).div_const 2)).fun_mul ((((hasDerivAt_id' _).const_sub H).add_const (√3 * x)).div_const 2)).div_const H
  rw [hder.deriv]
  grind

/-- On the inner triangle of inradius r, the outward field at the midpoint of the side parallel to the base is (k r/2)(1 + 3r/(2H)). -/
theorem field_at_midpoint_of_inner_triangle_side (H r k : ℝ) (hH : 0 < H) (hr : 0 < r) (hk : 0 < k) :
    deriv (fun y ↦ k * y * ((H - y - √3 * 0) / 2) * ((H - y + √3 * 0) / 2) / H) (H / 3 - r) = k * r / 2 * (1 + 3 * r / (2 * H)) := by
  have hder : HasDerivAt (fun y ↦ k * y * ((H - y - √3 * 0) / 2) * ((H - y + √3 * 0) / 2) / H) _ (H / 3 - r) :=
    ((((hasDerivAt_id' _).const_mul k).fun_mul ((((hasDerivAt_id' _).const_sub H).sub_const (√3 * 0)).div_const 2)).fun_mul ((((hasDerivAt_id' _).const_sub H).add_const (√3 * 0)).div_const 2)).div_const H
  rw [hder.deriv]
  field_simp
  ring

end PotentialAndFieldInAFully
